import Mathlib

/-!
# Line compounds of two metals in a chemical potential diagram with oxygen

Two metals A and B form line compounds with oxygen, an ideal gas, at fixed temperature T and total pressure. The Gibbs energies of the solids do not depend on pressure. Activities a_A and a_B refer to the pure solid metals.

The diagram has the axes P = log₁₀(p_O₂/1 bar) and Y = log₁₀(a_A/a_B). A formula unit contains li atoms of A, mi of B and ni of O. Its Gibbs energy of formation from the solid metals and O₂ at 1 bar, per mole of formula units and divided by RT ln 10, is d. Ls is log₁₀ a_B at equilibrium with this compound.

For compounds numbered 1 to 3, x1, x2, x3 are the fractions of A among the metal atoms, o1, o2 the O atoms per metal atom, and g1, g2, g3 the formation energies per mole of metal atoms, divided by RT ln 10. Yb is Y on the boundary line 1/2, and q is a weight.
-/

open Real

namespace LineCompoundsOfTwoMetalsIn

/-- For a compound containing A, B and O, the value Ls given by the sheet equation satisfies the equilibrium condition li·log₁₀ a_A + mi·log₁₀ a_B + ni·P/2 = d, with log₁₀ a_B = Ls and log₁₀ a_A = Ls + Y. -/
theorem sheet_height_satisfies_compound_equilibrium (li mi ni P Y d Ls : ℝ) (hli : 0 < li) (hmi : 0 < mi) (hni : 0 < ni)
    (eLs : Ls = d / (li + mi) - li / (li + mi) * Y - ni / (li + mi) * P / 2) :
    li * (Ls + Y) + mi * Ls + ni * P / 2 = d := by
  subst eLs
  field_simp
  ring

/-- If two compounds differ in their fraction of A among the metal atoms, their sheets give the same log₁₀ a_B at every point of the line Yb. -/
theorem sheets_equal_on_boundary_line (P x1 x2 o1 o2 g1 g2 Yb : ℝ) (hne : x1 - x2 ≠ 0) (hne1 : 2 * (x1 - x2) ≠ 0)
    (eYb : Yb = (g1 - g2) / (x1 - x2) - (o1 - o2) / (2 * (x1 - x2)) * P) :
    g1 - x1 * Yb - o1 * P / 2 = g2 - x2 * Yb - o2 * P / 2 := by
  subst eYb
  field_simp
  ring

/-- Let the fraction of A in compound 3 be the mean of those in compounds 1 and 2 with weights q and 1 − q. Then the Y values at P = 0 of the boundary lines 1/3 and 2/3 differ by (q·g1 + (1 − q)·g2 − g3) / (q(1 − q)(x1 − x2)). -/
theorem boundary_intercept_difference_for_intermediate_compound (x1 x2 g1 g2 g3 q x3 : ℝ) (hq : 0 < q) (hne : x1 - x3 ≠ 0) (hne1 : x2 - x3 ≠ 0)
    (hne2 : q * (1 - q) * (x1 - x2) ≠ 0) (ex3 : x3 = q * x1 + (1 - q) * x2) :
    (g1 - g3) / (x1 - x3) - (g2 - g3) / (x2 - x3) = (q * g1 + (1 - q) * g2 - g3) / (q * (1 - q) * (x1 - x2)) := by
  subst ex3
  grind

end LineCompoundsOfTwoMetalsIn
